import Mathlib

/-!
# Probe capacitance and the piezoresponse of two opposite domains

A conducting probe measures the piezoelectric response of a hafnium zirconium oxide film (thickness ls, relative permittivity es) on a grounded electrode. The probe includes a flat plate of area As above a vacuum gap gs + x, where x is the upward tip displacement; edge fields are neglected. e0 is the vacuum permittivity, and hs = gs + ls/es. Cg, Cf and Cz are the gap, film and plate–electrode capacitances.

The signed low-frequency response (displacement per volt) is taken as effective piezoelectric coefficient + slope × (DC bias − surface potential), the slope being dCz/dx at x = 0 divided by total stiffness. Two opposite domains have effective coefficients ±ap. When they share slope bb and surface potential, vd is bias minus surface potential. When they have slopes bb ± db and surface potentials v0 ± dv, vd is the bias itself.
-/

open Real

namespace ProbeCapacitanceAndThePiezoresponseOf

/-- For a tip displacement x > 0, the gap capacitance e0·As/(gs + x) in series with the film capacitance es·e0·As/ls equals Cz = e0·As/(hs + x). -/
theorem gap_and_film_series_capacitance (x gs ls es e0 As Cf Cg hs Cz : ℝ) (hx : 0 < x) (hgs : 0 < gs) (hls : 0 < ls)
    (hes : 0 < es) (he0 : 0 < e0) (hAs : 0 < As) (eCf : Cf = es * e0 * As / ls)
    (eCg : Cg = e0 * As / (gs + x)) (ehs : hs = gs + ls / es) (eCz : Cz = e0 * As / (hs + x)) :
    Cg * Cf / (Cg + Cf) = Cz := by
  subst eCz ehs eCg eCf
  field_simp
  ring

/-- The derivative of the plate–electrode capacitance with respect to the tip displacement, at x = 0, is −e0·As/hs². -/
theorem capacitance_gradient_at_zero_displacement (gs ls es e0 As hs : ℝ) (hgs : 0 < gs) (hls : 0 < ls) (hes : 0 < es) (he0 : 0 < e0)
    (hAs : 0 < As) (hne : gs + ls / es + 0 ≠ 0) (ehs : hs = gs + ls / es) :
    deriv (fun x ↦ e0 * As / (gs + ls / es + x)) 0 = (-e0) * As / hs ^ 2 := by
  subst ehs
  have hder : HasDerivAt (fun x ↦ e0 * As / (gs + ls / es + x)) _ 0 :=
    (hasDerivAt_const _ (e0 * As)).fun_div ((hasDerivAt_id' _).const_add (gs + ls / es)) (by positivity)
  rw [hder.deriv]
  ring

/-- For opposite domains with a common slope bb and a common offset vd of the bias from the surface potential, the square of the response ap + bb·vd minus the square of the response −ap + bb·vd is 4·ap·bb·vd. -/
theorem difference_of_squared_responses_of_opposite_domains (ap vd bb : ℝ) (hap : 0 < ap) :
    (ap + bb * vd) ^ 2 - ((-ap) + bb * vd) ^ 2 = 4 * ap * bb * vd := by
  ring

/-- For opposite domains with coefficients ±ap, slopes bb ± db and surface potentials v0 ± dv, half the difference of the signed responses (positive domain minus negative) at the same bias vd is ap + db·(vd − v0) − bb·dv. -/
theorem half_difference_with_unequal_slopes_and_surface_potentials (ap vd v0 bb db dv : ℝ) (hap : 0 < ap) :
    (ap + (bb + db) * (vd - v0 - dv) - ((-ap) + (bb - db) * (vd - v0 + dv))) / 2 = ap + db * (vd - v0) - bb * dv := by
  ring

end ProbeCapacitanceAndThePiezoresponseOf
